import Mathlib

/-!
# Inversion-layer formation in a p-type MOS capacitor after deep depletion

A p-type MOS capacitor is stepped into deep depletion and held at constant gate voltage. The depletion approximation holds, with uniform, fully ionised acceptors. Electrons are generated at the rate gi/tg per volume in a strip of width w − wf, and all of them join the inversion layer.

Here w is the depletion width and wf its equilibrium value, cc the oxide capacitance per area, ee the permittivity of the semiconductor, and vv the gate voltage measured from flat band. The acceptor density is na, and rr is the elementary charge times this density. The intrinsic carrier density is gi, and tg is the generation lifetime. The magnitude of the electron charge per area in the inversion layer at width w is qn. The factor kk is 1 + cc·wf/ee, and uu is the dimensionless excess width cc·(w − wf)/(ee·kk).
-/

open Real

namespace InversionLayerFormationInAP

/-- At constant gate voltage, the derivative of the magnitude of the inversion charge per area with respect to the depletion width w is −rr·(1 + cc·w/ee). -/
theorem deriv_inversion_charge_magnitude_wrt_depletion_width (cc ee rr vv w : ℝ) (hcc : 0 < cc) (hee : 0 < ee) (hrr : 0 < rr) (hvv : 0 < vv)
    (hw : 0 < w) :
    deriv (fun w ↦ cc * (vv - rr * w ^ 2 / (2 * ee)) - rr * w) w = (-rr) * (1 + cc * w / ee) := by
  have hder : HasDerivAt (fun w ↦ cc * (vv - rr * w ^ 2 / (2 * ee)) - rr * w) _ w :=
    ((((((hasDerivAt_id' _).fun_pow 2).const_mul rr).div_const (2 * ee)).const_sub vv).const_mul cc).fun_sub ((hasDerivAt_id' _).const_mul rr)
  rw [hder.deriv]
  ring

/-- The derivative of the rate of change dw/dt = −gi·(w − wf)/(tg·na·(1 + cc·w/ee)) with respect to the depletion width w, taken at the equilibrium width wf, is −gi/(tg·na·(1 + cc·wf/ee)). -/
theorem deriv_depletion_width_rate_at_equilibrium (gi tg na cc ee wf : ℝ) (hgi : 0 < gi) (htg : 0 < tg) (hna : 0 < na) (hcc : 0 < cc)
    (hee : 0 < ee) (hwf : 0 < wf) :
    deriv (fun w ↦ (-gi) * (w - wf) / (tg * na * (1 + cc * w / ee))) wf = (-gi) / (tg * na * (1 + cc * wf / ee)) := by
  have hder : HasDerivAt (fun w ↦ (-gi) * (w - wf) / (tg * na * (1 + cc * w / ee))) _ wf :=
    (((hasDerivAt_id' _).sub_const wf).const_mul (-gi)).fun_div (((((hasDerivAt_id' _).const_mul cc).div_const ee).const_add 1).const_mul (tg * na)) (by positivity)
  rw [hder.deriv]
  field_simp
  ring

/-- The magnitude of the inversion charge per area at the equilibrium width wf minus its value qn at the width w equals (rr·ee·kk²/cc)·(uu + uu²/2), where uu is the dimensionless excess width. -/
theorem missing_inversion_charge_magnitude_eq_quadratic_in_excess_width (cc ee rr vv w wf kk qn uu : ℝ) (hcc : 0 < cc) (hee : 0 < ee) (hrr : 0 < rr)
    (hvv : 0 < vv) (hw : 0 < w) (hwf : 0 < wf) (ekk : kk = 1 + cc * wf / ee)
    (eqn : qn = cc * (vv - rr * w ^ 2 / (2 * ee)) - rr * w)
    (euu : uu = cc * (w - wf) / (ee * kk)) :
    cc * (vv - rr * wf ^ 2 / (2 * ee)) - rr * wf - qn = rr * ee * kk ^ 2 / cc * (uu + uu ^ 2 / 2) := by
  subst euu eqn ekk
  field_simp
  ring

end InversionLayerFormationInAP
